import Mathlib

/-!
# Ground-state weights of two spin-polarised electrons in a harmonic dot from density moments

Two spin-up electrons with Coulomb repulsion occupy a mixture of the three degenerate ground states of an isotropic harmonic dot, with squared oscillator length ℓ² = ħ/(mω). Here xa and xb are the electrons' coordinates along one Cartesian axis. The density's second moments along its principal axes are ma, mb and mc, with mc the smallest and S = ma + mb + mc.

Taken as given are the mean squared electron separation ρ = 2S − 3ℓ² and the mixture's smallest weight p₃ = 1/3 + 5(mc − S/3)/ρ, which vanishes for a pure ground state. Without repulsion ℓ² = S/4; with it ℓ² ≤ S/4, giving the lower bound p₃ ≥ B = 4mc/S − 1. BS denotes B, and w is a positive factor that cancels. The moments have independent errors with a common standard error σ.
-/

open Real

namespace GroundStateWeightsOfTwoSpin

/-- The sum of the squares of the two electrons' coordinates along an axis equals twice the square of the centre-of-mass coordinate plus half the square of the relative coordinate. -/
theorem sum_of_squares_in_centre_of_mass_and_relative_coordinates (xa xb : ℝ) :
    xa ^ 2 + xb ^ 2 = 2 * ((xa + xb) / 2) ^ 2 + (xa - xb) ^ 2 / 2 := by
  ring

/-- For positive moments and ℓ² = S/4, the value without repulsion (written here as (wS/4)/w), the weight p₃ = 1/3 + 5(mc − S/3)/(2S − 3ℓ²) equals B = 4mc/S − 1. -/
theorem smallest_weight_equals_bound_without_repulsion (w ma mb mc BS : ℝ) (hw : 0 < w) (hma : 0 < ma) (hmb : 0 < mb) (hmc : 0 < mc)
    (hne : 2 * (ma + mb + mc) - 3 * (w * (ma + mb + mc) / 4) / w ≠ 0)
    (eBS : BS = 4 * mc / (ma + mb + mc) - 1) :
    1 / 3 + 5 * (mc - (ma + mb + mc) / 3) / (2 * (ma + mb + mc) - 3 * (w * (ma + mb + mc) / 4) / w) = BS := by
  subst eBS
  field_simp
  ring

/-- For positive moments, the squares of the partial derivatives of B = 4mc/S − 1 with respect to ma, mb and mc add up to 16((ma + mb)² + 2mc²)/S⁴. This sum is the factor multiplying σ² in the first-order variance of B. -/
theorem sum_of_squared_partial_derivatives_of_weight_bound (ma mb mc : ℝ) (hma : 0 < ma) (hmb : 0 < mb) (hmc : 0 < mc) :
    (deriv (fun ma ↦ 4 * mc / (ma + mb + mc) - 1) ma) ^ 2 + (deriv (fun mb ↦ 4 * mc / (ma + mb + mc) - 1) mb) ^ 2 + (deriv (fun mc ↦ 4 * mc / (ma + mb + mc) - 1) mc) ^ 2 = 16 * ((ma + mb) ^ 2 + 2 * mc ^ 2) / (ma + mb + mc) ^ 4 := by
  have hder1 : HasDerivAt (fun ma ↦ 4 * mc / (ma + mb + mc) - 1) _ ma :=
    ((hasDerivAt_const _ (4 * mc)).fun_div (((hasDerivAt_id' _).add_const mb).add_const mc) (by positivity)).sub_const 1
  have hder2 : HasDerivAt (fun mb ↦ 4 * mc / (ma + mb + mc) - 1) _ mb :=
    ((hasDerivAt_const _ (4 * mc)).fun_div (((hasDerivAt_id' _).const_add ma).add_const mc) (by positivity)).sub_const 1
  have hder3 : HasDerivAt (fun mc ↦ 4 * mc / (ma + mb + mc) - 1) _ mc :=
    (((hasDerivAt_id' _).const_mul 4).fun_div ((hasDerivAt_id' _).const_add (ma + mb)) (by positivity)).sub_const 1
  rw [hder1.deriv, hder2.deriv, hder3.deriv]
  field_simp
  ring

end GroundStateWeightsOfTwoSpin
